import Mathlib

/-!
# Temperature dependence of etch rate and selectivity in a fluorine chamber clean

Atomic fluorine etches a silicon deposit (solid 1) from a quartz liner (solid 2). The surfaces of the two solids are assumed to recede at the rates a1·exp(−e1/(kb·t)) and a2·exp(−e2/(kb·t)). Here t is the absolute temperature, kb is the Boltzmann constant, and e1 and e2 are the activation energies per particle. The prefactors a1 and a2 do not depend on temperature; they include the dependence on the fluorine concentration, which is held fixed and is the same at both surfaces. The selectivity is the etch rate of the deposit divided by that of the liner, a1/a2·exp((e2 − e1)/(kb·t)). All six quantities a1, a2, e1, e2, kb and t are positive.
-/

open Real

namespace TemperatureDependenceOfEtchRateAnd

/-- The derivative of the natural logarithm of the selectivity with respect to temperature is −(e2 − e1)/(kb·t²). -/
theorem deriv_log_selectivity_wrt_temperature (a1 a2 e1 e2 kb t : ℝ) (ha1 : 0 < a1) (ha2 : 0 < a2) (he1 : 0 < e1) (he2 : 0 < e2)
    (hkb : 0 < kb) (ht : 0 < t) :
    deriv (fun t ↦ log (a1 / a2 * exp ((e2 - e1) / (kb * t)))) t = (-(e2 - e1)) / (kb * t ^ 2) := by
  have hder : HasDerivAt (fun t ↦ log (a1 / a2 * exp ((e2 - e1) / (kb * t)))) _ t :=
    (((hasDerivAt_const _ (e2 - e1)).fun_div ((hasDerivAt_id' _).const_mul kb) (by positivity)).exp.const_mul (a1 / a2)).log (by positivity)
  rw [hder.deriv]
  field_simp
  ring

/-- The derivative of the natural logarithm of the deposit's etch rate with respect to temperature is e1/(kb·t²). -/
theorem deriv_log_deposit_etch_rate_wrt_temperature (a1 e1 kb t : ℝ) (ha1 : 0 < a1) (he1 : 0 < e1) (hkb : 0 < kb) (ht : 0 < t) :
    deriv (fun t ↦ log (a1 * exp ((-e1) / (kb * t)))) t = e1 / (kb * t ^ 2) := by
  have hder : HasDerivAt (fun t ↦ log (a1 * exp ((-e1) / (kb * t)))) _ t :=
    (((hasDerivAt_const _ (-e1)).fun_div ((hasDerivAt_id' _).const_mul kb) (by positivity)).exp.const_mul a1).log (by positivity)
  rw [hder.deriv]
  field_simp
  ring

end TemperatureDependenceOfEtchRateAnd
